import Mathlib

/-!
# Impurity scattering and screening in a two-dimensional electron gas

An electron in a plane scatters off a circular potential of finite range. At low wave number kk the channel of zero angular momentum dominates, giving the cross section 4/(kk·(1 + cot²δ₀)). Its phase shift is taken as cot δ₀ = 2·da/π, where da = ln(kk·a/2) + γ, a is the scattering length and γ is Euler's constant.

An impurity of charge +e lies in an electron sheet between silicon and oxide, with mean dielectric constant ε. At Fourier wave number qq, an electron's bare potential energy is −Acoul/qq, where Acoul = e²/(2ε₀ε). In the Thomas–Fermi approximation, a potential energy V changes the electron density by −Dos·V, where Dos is the density of states per area. This induced density adds −(Acoul/qq)·Dos·V to the potential energy.
-/

open Real

namespace ImpurityScatteringAndScreeningInA

/-- For positive kk, the single-channel cross section 4/(kk·(1 + cot²δ₀)) with cot δ₀ = 2·da/π equals π²/(kk·(da² + π²/4)). -/
theorem low_energy_cross_section_logarithmic_form (kk da : ℝ) (hkk : 0 < kk) (hne : kk * (1 + (2 * da / π) ^ 2) ≠ 0)
    (hne1 : kk * (da ^ 2 + π ^ 2 / 4) ≠ 0) :
    4 / (kk * (1 + (2 * da / π) ^ 2)) = π ^ 2 / (kk * (da ^ 2 + π ^ 2 / 4)) := by
  field_simp
  ring

/-- For positive Acoul, Dos and qq, the screened potential energy V = −Acoul/(qq + Acoul·Dos) equals the bare potential energy −Acoul/qq plus the contribution −(Acoul/qq)·Dos·V of the density it induces. -/
theorem screened_potential_satisfies_thomas_fermi_equation (Acoul Dos qq : ℝ) (hAcoul : 0 < Acoul) (hDos : 0 < Dos) (hqq : 0 < qq) :
    (-Acoul) / qq - Acoul / qq * Dos * ((-Acoul) / (qq + Acoul * Dos)) = (-Acoul) / (qq + Acoul * Dos) := by
  field_simp
  ring

end ImpurityScatteringAndScreeningInA
